import Mathlib

/-!
# Coupling of a core hole to plasmons and the variance of its spectrum

A structureless core hole of charge +1 is created suddenly in an electron gas with a neutralising background and couples linearly to plasmons in their ground state. Atomic units are used. W is the plasmon energy at zero wave number, q the wave number, w the plasmon energy at q, and Vol the volume. The number of electrons is W²·Vol/(4π). One plasmon carries the whole density response at each q, so the f-sum rule gives the squared density amplitude as this number times q²/(2w).

For the dispersion W + q²/2 without a cutoff in q, the mean number of plasmons excited is 3/(8√(2W)), and the squared couplings sum to W√(2W)/2, which is the variance of the core-hole spectrum. A single mode of energy ω with the same mean number has the variance ω² times that number.
-/

open Real

namespace CouplingOfACoreHoleTo

/-- The square of the Coulomb factor 4π/(q²·Vol) times the squared density amplitude of the plasmon equals 2πW²/(q²·Vol·w), the squared coupling of the hole to that plasmon. -/
theorem squared_coupling_from_density_amplitude (w q W Vol : ℝ) (hw : 0 < w) (hq : 0 < q) (hW : 0 < W) (hVol : 0 < Vol) :
    (4 * π / (q ^ 2 * Vol)) ^ 2 * (W ^ 2 * Vol / (4 * π)) * q ^ 2 / (2 * w) = 2 * π * W ^ 2 / (q ^ 2 * Vol * w) := by
  field_simp
  ring

/-- The variance W√(2W)/2 for the plasmon continuum is 3/2 times the variance for a single mode of energy 4W/3 with the same mean number of plasmons. -/
theorem continuum_variance_eq_three_halves_single_mode_variance (W : ℝ) (hW : 0 < W) :
    W * √(2 * W) / 2 = 3 / 2 * (3 / (8 * √(2 * W))) * (4 * W / 3) ^ 2 := by
  field_simp
  rw [Real.sq_sqrt (by positivity)]
  ring

end CouplingOfACoreHoleTo
